import Mathlib

/-!
# Radiative cooling of a wafer in a two-layer model

A wafer cools by thermal emission from its two faces after the heating lamps go off. Edges and gas are neglected, and no radiation returns from the walls. Emissivity ε (equal on both faces), density ρ, specific heat c and thickness h are constant. The wafer is split into two equal layers, each with one radiating face.

T1 and T2 are the layers' absolute temperatures, and r1 = dT1/dt and r2 = dT2/dt their time derivatives. Cs = ρch is the whole wafer's heat capacity per area, so each layer has Cs/2. The coefficient b is εσ, with σ the Stefan–Boltzmann constant, and g is the thermal conductance per area between the layers. T1, T2, Cs, b and g are positive. The premises are the energy balances

(Cs/2)·r1 = −b·T1⁴ − g·(T1 − T2),
(Cs/2)·r2 = −b·T2⁴ + g·(T1 − T2).
-/

open Real

namespace RadiativeCoolingOfAWaferIn

/-- The two energy balances give the rate of change of the temperature difference between the layers as r1 − r2 = −(2/Cs)·[b·(T1 + T2)·(T1² + T2²) + 2g]·(T1 − T2). -/
theorem rate_difference_factors_through_temperature_difference (b Cs g T1 T2 r1 r2 : ℝ) (hb : 0 < b) (hCs : 0 < Cs) (hg : 0 < g) (hT1 : 0 < T1)
    (hT2 : 0 < T2) (er1 : r1 = 2 * ((-b) * T1 ^ 4 - g * (T1 - T2)) / Cs)
    (er2 : r2 = 2 * ((-b) * T2 ^ 4 + g * (T1 - T2)) / Cs) :
    r1 - r2 = (-(2 / Cs)) * (b * (T1 + T2) * (T1 ^ 2 + T2 ^ 2) + 2 * g) * (T1 - T2) := by
  subst er2 er1
  ring

/-- When both layers are at temperature T1, the conduction term vanishes and the first layer's rate of temperature change reduces to −2b·T1⁴/Cs. -/
theorem layer_rate_at_equal_temperatures (b Cs g T1 : ℝ) (hb : 0 < b) (hCs : 0 < Cs) (hg : 0 < g) (hT1 : 0 < T1) :
    2 * ((-b) * T1 ^ 4 - g * (T1 - T1)) / Cs = (-2) * b * T1 ^ 4 / Cs := by
  ring

end RadiativeCoolingOfAWaferIn
